import Mathlib

/-!
# Tracer correlation factors in a random fcc alloy

Atoms of several species occupy an fcc lattice at random, with very few vacancies. A vacancy exchanges with a neighbouring atom of a given species at the rate W, whatever the other neighbours are. After a tracer jump, the vacancy behind the tracer either reverses the jump at the rate W or escapes at the effective rate H, after which the next jump has zero mean direction. The correlation factor is the tracer's mean square displacement after many jumps, divided by that of an uncorrelated walk with equally many jumps. If t is the mean cosine between successive jumps, it equals (1 + t)/(1 − t).

For the vacancy's random walk in the pure crystal, y and z are the wave-vector components along two cube axes, with lengths measured in half cube edges. Averaging over the third component, x, involves 1/((3 − cos y cos z) − (cos y + cos z) cos x).
-/

open Real

namespace TracerCorrelationFactorsInARandom

/-- For a reversal probability W/(W + H), and thus a mean cosine −W/(W + H) between successive jumps, the expression for the correlation factor simplifies to H/(2W + H). -/
theorem correlation_factor_from_reversal_probability (W H : ℝ) (hW : 0 < W) (hH : 0 < H) :
    (1 - W / (W + H)) / (1 + W / (W + H)) = H / (2 * W + H) := by
  field_simp
  ring

/-- For positive wave-vector components y and z, the difference of the squares of 3 − cos y cos z and cos y + cos z equals the product of 4 − (1 + cos y)(1 + cos z) and 4 − (1 − cos y)(1 − cos z). -/
theorem fcc_walk_difference_of_squares_factorization (y z : ℝ) (hy : 0 < y) (hz : 0 < z) :
    (3 - cos y * cos z) ^ 2 - (cos y + cos z) ^ 2 = (4 - (1 + cos y) * (1 + cos z)) * (4 - (1 - cos y) * (1 - cos z)) := by
  ring

/-- With the correlation factor H/(2W + H), the exchange rate times this factor equals half the escape rate times one minus the factor. -/
theorem exchange_rate_times_correlation_factor (W H : ℝ) (hW : 0 < W) (hH : 0 < H) :
    W * H / (2 * W + H) = H / 2 * (1 - H / (2 * W + H)) := by
  field_simp
  ring

end TracerCorrelationFactorsInARandom
